import Mathlib

/-!
# Film stress when the growth flux stops and resumes

A film clamped to a rigid substrate has square columnar grains of side Ls and fixed thickness hs. Adatoms arrive with flux Fs and join steps with relaxation time tr; nT is their areal density and qs its equilibrium value. The time ts runs from the latest switching of the flux.

For the stress, the adatom density is taken to adjust at once, with Ss its ratio to qs during steady growth. Atoms enter grain boundaries at a rate linear in the chemical potential difference between surface and boundary, with exchange coefficient gs. Ms is the equibiaxial modulus, Os the atomic volume, kTs the thermal energy and tauS the stress relaxation time. xoff and xon are the stress minus its resting value, tension positive, after the flux stops and resumes; Noff and Non are the corresponding net rates of atoms entering the boundaries per grain.
-/

open Real

namespace FilmStressWhenTheGrowthFlux

/-- The adatom density that starts from equilibrium when the flux is switched on changes at a rate equal to the arrival flux minus the excess density divided by the relaxation time. -/
theorem adatom_density_after_flux_start_satisfies_rate_equation (ts tr Fs qs nT : ℝ) (hts : 0 < ts) (htr : 0 < tr) (hFs : 0 < Fs) (hqs : 0 < qs)
    (enT : nT = qs + Fs * tr * (1 - exp ((-ts) / tr))) :
    deriv (fun ts ↦ qs + Fs * tr * (1 - exp ((-ts) / tr))) ts = Fs - (nT - qs) / tr := by
  subst enT
  have hder : HasDerivAt (fun ts ↦ qs + Fs * tr * (1 - exp ((-ts) / tr))) _ ts :=
    ((((hasDerivAt_id' _).fun_neg.div_const tr).exp.const_sub 1).const_mul (Fs * tr)).const_add qs
  rw [hder.deriv]
  field_simp
  ring

/-- After the flux stops, the exponentially decaying stress offset changes at a rate equal to the stress change per inserted atom times the linear-law rate at which atoms enter the boundaries. -/
theorem stress_after_flux_stop_satisfies_exchange_law (Ls hs Ms Os kTs gs Ss ts tauS xoff Noff : ℝ) (hLs : 0 < Ls) (hhs : 0 < hs)
    (hMs : 0 < Ms) (hOs : 0 < Os) (hkTs : 0 < kTs) (hgs : 0 < gs) (hSs : 0 < Ss)
    (hts : 0 < ts) (etauS : tauS = Ls * hs * kTs / (Ms * Os ^ 2 * gs))
    (exoff : xoff = (-(kTs / Os)) * log Ss * exp ((-ts) / tauS))
    (eNoff : Noff = 2 * Ls * gs * Os * xoff / kTs) :
    deriv (fun ts ↦ (-(kTs / Os)) * log Ss * exp ((-ts) / (Ls * hs * kTs / (Ms * Os ^ 2 * gs)))) ts = (-Ms) * Os / (2 * Ls ^ 2 * hs) * Noff := by
  subst eNoff exoff etauS
  have hder : HasDerivAt (fun ts ↦ (-(kTs / Os)) * log Ss * exp ((-ts) / (Ls * hs * kTs / (Ms * Os ^ 2 * gs)))) _ ts :=
    ((hasDerivAt_id' _).fun_neg.div_const (Ls * hs * kTs / (Ms * Os ^ 2 * gs))).exp.const_mul ((-(kTs / Os)) * log Ss)
  rw [hder.deriv]
  field_simp

/-- When the flux resumes from the resting stress, the exponential approach to the growth stress obeys the same relation, with the supersaturation of the surface included in the rate at which atoms enter the boundaries. -/
theorem stress_after_flux_restart_satisfies_exchange_law (Ls hs Ms Os kTs gs Ss ts tauS xon Non : ℝ) (hLs : 0 < Ls) (hhs : 0 < hs) (hMs : 0 < Ms)
    (hOs : 0 < Os) (hkTs : 0 < kTs) (hgs : 0 < gs) (hSs : 0 < Ss) (hts : 0 < ts)
    (etauS : tauS = Ls * hs * kTs / (Ms * Os ^ 2 * gs))
    (exon : xon = (-(kTs / Os)) * log Ss * (1 - exp ((-ts) / tauS)))
    (eNon : Non = 2 * Ls * gs * (kTs * log Ss + Os * xon) / kTs) :
    deriv (fun ts ↦ (-(kTs / Os)) * log Ss * (1 - exp ((-ts) / (Ls * hs * kTs / (Ms * Os ^ 2 * gs))))) ts = (-Ms) * Os / (2 * Ls ^ 2 * hs) * Non := by
  subst eNon exon etauS
  have hder : HasDerivAt (fun ts ↦ (-(kTs / Os)) * log Ss * (1 - exp ((-ts) / (Ls * hs * kTs / (Ms * Os ^ 2 * gs))))) _ ts :=
    (((hasDerivAt_id' _).fun_neg.div_const (Ls * hs * kTs / (Ms * Os ^ 2 * gs))).exp.const_sub 1).const_mul ((-(kTs / Os)) * log Ss)
  rw [hder.deriv]
  field_simp
  ring

end FilmStressWhenTheGrowthFlux
